import Mathlib

/-!
# Discharge of a bit line through a two-state resistive cell

A bit line of capacitance c is precharged, disconnected from its supply at time t = 0, and discharged to ground through a memory cell alone. The cell is an ohmic resistor with a lower resistance p in its parallel state and a higher resistance in its antiparallel state. The capacitance is the same for both states, and there is no leakage. All voltages are divided by the precharge voltage. The symbol q is the antiparallel resistance divided by the parallel one, and x = t/(p·c) is the dimensionless time. The line voltage is then exp(−x) in the parallel state and exp(−x/q) in the antiparallel state. The signal is the antiparallel voltage minus the parallel voltage.
-/

open Real

namespace DischargeOfABitLineThrough

/-- The line voltage exp(−t/(p·c)) satisfies the discharge law of the parallel state: the capacitance times the time derivative of the voltage equals minus the voltage divided by the resistance. -/
theorem exponential_decay_satisfies_discharge_law (t p c : ℝ) (ht : 0 < t) (hp : 0 < p) (hc : 0 < c) :
    c * deriv (fun t ↦ exp ((-t) / (p * c))) t = (-exp ((-t) / (p * c))) / p := by
  have hder : HasDerivAt (fun t ↦ exp ((-t) / (p * c))) _ t :=
    ((hasDerivAt_id' _).fun_neg.div_const (p * c)).exp
  rw [hder.deriv]
  field_simp

/-- The derivative of the signal exp(−x/q) − exp(−x) with respect to the dimensionless time x is exp(−x) − exp(−x/q)/q. -/
theorem deriv_signal_wrt_dimensionless_time (x q : ℝ) (hx : 0 < x) (hq : 0 < q) :
    deriv (fun x ↦ exp ((-x) / q) - exp (-x)) x = exp (-x) - exp ((-x) / q) / q := by
  have hder : HasDerivAt (fun x ↦ exp ((-x) / q) - exp (-x)) _ x :=
    ((hasDerivAt_id' _).fun_neg.div_const q).exp.fun_sub (hasDerivAt_id' _).fun_neg.exp
  rw [hder.deriv]
  ring

end DischargeOfABitLineThrough
